import Mathlib

/-!
# Rotational relaxation of a short-lived emitter

Electron impact excites molecules from a ground state with thermal rotation at the gas temperature T. It preserves the rotational quantum number J, at a rate independent of J. Both states are classical rigid rotors, and r is the rotational constant of the emitting state divided by that of the ground state. Emitters are lost at the total rate 1/tau, independent of J.

In the steady energy balance, relaxing collisions of frequency w redraw the rotational energy from the thermal distribution. Here x is the rotational energy of the emitter divided by kT, with k Boltzmann's constant. The probability densities in x are fb for new emitters, fg for thermalised ones and fm for all emitters present.

In the description by age, ea is the mean rotational energy at age a after excitation, divided by k, and w is its linear relaxation rate.
-/

open Real

namespace RotationalRelaxationOfAShortLived

/-- The mixture of the nascent and thermal distributions with weights 1/(1 + w·tau) and w·tau/(1 + w·tau) satisfies the steady balance at each energy: excitation and the return of relaxed emitters equal removal by loss and relaxing collisions. -/
theorem mixture_satisfies_steady_emitter_balance (r w tau x fb fg fm : ℝ) (hr : 0 < r) (hw : 0 < w) (htau : 0 < tau) (hx : 0 < x)
    (efb : fb = exp ((-x) / r) / r) (efg : fg = exp (-x))
    (efm : fm = (fb + w * tau * fg) / (1 + w * tau)) :
    fb / tau + w * fg = (1 / tau + w) * fm := by
  subst efm efg efb
  field_simp

/-- For the exponential form of ea, the derivative with respect to age a is −w times the difference between ea and the gas temperature T. -/
theorem mean_rotational_energy_relaxes_linearly (T r w a ea : ℝ) (hT : 0 < T) (hr : 0 < r) (hw : 0 < w) (ha : 0 < a)
    (eea : ea = T * (1 + (r - 1) * exp ((-w) * a))) :
    deriv (fun a ↦ T * (1 + (r - 1) * exp ((-w) * a))) a = (-w) * (ea - T) := by
  subst eea
  have hder : HasDerivAt (fun a ↦ T * (1 + (r - 1) * exp ((-w) * a))) _ a :=
    ((((hasDerivAt_id' _).const_mul (-w)).exp.const_mul (r - 1)).const_add 1).const_mul T
  rw [hder.deriv]
  ring

end RotationalRelaxationOfAShortLived
